import Mathlib

/-!
# Stress-neutral temperature of two wafers bonded at unequal temperatures

Two wafers, such as lithium tantalate (wafer 1) and silicon (wafer 2), are joined flat and stress-free at uniform absolute temperatures x1 and x2, then brought without slip to a common temperature T. Their linear expansion coefficients along a principal axis in the wafer plane are b1 and b2, taken as constant, positive and unequal. The mismatch strain along this axis, the logarithm of the ratio of free lengths (wafer 1 over wafer 2) of segments equally long at joining, is b1·(T − x1) − b2·(T − x2). Tsym is the neutral temperature, given as a premise by Tsym = (b1·x1 − b2·x2)/(b1 − b2). Along a second principal axis in the plane, wafer 1 has the constant positive coefficient b3 ≠ b2, while wafer 2 keeps b2. Tsym2 is the neutral temperature for that axis, given by the same formula with b3 replacing b1.
-/

open Real

namespace StressNeutralTemperatureOfTwoWafers

/-- At the neutral temperature Tsym, the free thermal strains of the two wafers, each counted from its own joining temperature, are equal. The mismatch strain along the first axis is thus zero there. -/
theorem thermal_strains_equal_at_neutral_temperature (b1 b2 x1 x2 Tsym : ℝ) (hb1 : 0 < b1) (hb2 : 0 < b2) (hx1 : 0 < x1) (hx2 : 0 < x2)
    (hne : b1 - b2 ≠ 0) (eTsym : Tsym = (b1 * x1 - b2 * x2) / (b1 - b2)) :
    b1 * (Tsym - x1) = b2 * (Tsym - x2) := by
  subst eTsym
  field_simp
  ring

/-- The neutral temperature equals the joining temperature x1 of wafer 1 plus the difference of joining temperatures x1 − x2 multiplied by b2/(b1 − b2). -/
theorem neutral_temperature_from_wafer_one_joining_temperature (b1 b2 x1 x2 Tsym : ℝ) (hb1 : 0 < b1) (hb2 : 0 < b2) (hx1 : 0 < x1) (hx2 : 0 < x2)
    (hne : b1 - b2 ≠ 0) (eTsym : Tsym = (b1 * x1 - b2 * x2) / (b1 - b2)) :
    Tsym = x1 + b2 * (x1 - x2) / (b1 - b2) := by
  subst eTsym
  field_simp
  ring

/-- The neutral temperature equals the joining temperature x2 of wafer 2 plus the difference of joining temperatures x1 − x2 multiplied by b1/(b1 − b2). -/
theorem neutral_temperature_from_wafer_two_joining_temperature (b1 b2 x1 x2 Tsym : ℝ) (hb1 : 0 < b1) (hb2 : 0 < b2) (hx1 : 0 < x1) (hx2 : 0 < x2)
    (hne : b1 - b2 ≠ 0) (eTsym : Tsym = (b1 * x1 - b2 * x2) / (b1 - b2)) :
    Tsym = x2 + b1 * (x1 - x2) / (b1 - b2) := by
  subst eTsym
  field_simp
  ring

/-- The neutral temperature along the second axis minus that along the first equals b2·(x1 − x2)·(b1 − b3)/((b3 − b2)·(b1 − b2)). -/
theorem difference_of_neutral_temperatures_along_two_axes (b1 b2 b3 x1 x2 Tsym Tsym2 : ℝ) (hb1 : 0 < b1) (hb2 : 0 < b2) (hb3 : 0 < b3)
    (hx1 : 0 < x1) (hx2 : 0 < x2) (hne : b1 - b2 ≠ 0) (hne1 : b3 - b2 ≠ 0)
    (hne2 : (b3 - b2) * (b1 - b2) ≠ 0) (eTsym : Tsym = (b1 * x1 - b2 * x2) / (b1 - b2))
    (eTsym2 : Tsym2 = (b3 * x1 - b2 * x2) / (b3 - b2)) :
    Tsym2 - Tsym = b2 * (x1 - x2) * (b1 - b3) / ((b3 - b2) * (b1 - b2)) := by
  subst eTsym2 eTsym
  field_simp
  ring

end StressNeutralTemperatureOfTwoWafers
